import Mathlib

/-!
# Kirk current and charging time of a depleted bipolar transistor collector

A bipolar transistor's collector is a uniform, depleted layer of permittivity ep and donor charge density rho = qN, from base (x=0) to subcollector (x=Ws). Electrons cross it at constant velocity vs, with current density Js through the emitter area As; the junction area is rs·As. The total junction voltage Us swings from Vs (conducting) to Vs+dVs. The quasi-static field, positive when driving electrons toward the subcollector, is taken as

F(x) = Us/Ws + (rho−Js/vs)·(Ws/2−x)/ep.

VPs = rho·Ws²/(2·ep) is the punch-through voltage, JKs = 2·ep·vs·(Vs+VPs)/Ws² the Kirk current density, and pp = VPs/(Vs+VPs) the donors' share in it. The base-side charge magnitude Qs sums ep·F(0) over the area As and the currentless area (rs−1)·As. For VPs ≤ Vs, the charging time at the Kirk limit, capacitance times swing over current, is taus = rs·Ws·dVs/(2·vs·(Vs+VPs)). All parameters are positive.
-/

open Real

namespace KirkCurrentAndChargingTimeOf

/-- At x > 0 the field obeys Gauss's law ep·dF/dx = −(rho − Js/vs), where rho − Js/vs is the net charge density of donors and electrons. -/
theorem field_satisfies_gauss_law (x Ws ep vs Us rho Js : ℝ) (hx : 0 < x) (hWs : 0 < Ws) (hep : 0 < ep) (hvs : 0 < vs)
    (hUs : 0 < Us) (hrho : 0 < rho) (hJs : 0 < Js) :
    ep * deriv (fun x ↦ Us / Ws + (rho - Js / vs) * (Ws / 2 - x) / ep) x = -(rho - Js / vs) := by
  have hder : HasDerivAt (fun x ↦ Us / Ws + (rho - Js / vs) * (Ws / 2 - x) / ep) _ x :=
    ((((hasDerivAt_id' _).const_sub (Ws / 2)).const_mul (rho - Js / vs)).div_const ep).const_add (Us / Ws)
  rw [hder.deriv]
  field_simp

/-- At zero current the field at the subcollector is (Us − VPs)/Ws, the excess of the junction voltage over the punch-through voltage divided by the thickness. -/
theorem zero_current_field_at_subcollector (Ws ep vs Us rho VPs : ℝ) (hWs : 0 < Ws) (hep : 0 < ep) (hvs : 0 < vs) (hUs : 0 < Us)
    (hrho : 0 < rho) (eVPs : VPs = rho * Ws ^ 2 / (2 * ep)) :
    Us / Ws + (rho - 0 / vs) * (Ws / 2 - Ws) / ep = (Us - VPs) / Ws := by
  subst eVPs
  field_simp
  ring

/-- At the lower voltage level Vs, the field at the base edge is Ws·(JKs − Js)/(2·ep·vs). It thus vanishes when the current density equals the Kirk current density. -/
theorem base_edge_field_proportional_to_kirk_current_margin (Ws ep vs Vs rho Js VPs JKs : ℝ) (hWs : 0 < Ws) (hep : 0 < ep) (hvs : 0 < vs)
    (hVs : 0 < Vs) (hrho : 0 < rho) (hJs : 0 < Js) (eVPs : VPs = rho * Ws ^ 2 / (2 * ep))
    (eJKs : JKs = 2 * ep * vs * (Vs + VPs) / Ws ^ 2) :
    Vs / Ws + (rho - Js / vs) * (Ws / 2 - 0) / ep = Ws * (JKs - Js) / (2 * ep * vs) := by
  subst eJKs eVPs
  field_simp
  ring

/-- The Kirk current density is the sum of a donor part rho·vs and a field part 2·ep·vs·Vs/Ws². -/
theorem kirk_current_eq_donor_part_add_field_part (Ws ep vs Vs rho VPs JKs : ℝ) (hWs : 0 < Ws) (hep : 0 < ep) (hvs : 0 < vs) (hVs : 0 < Vs)
    (hrho : 0 < rho) (eVPs : VPs = rho * Ws ^ 2 / (2 * ep))
    (eJKs : JKs = 2 * ep * vs * (Vs + VPs) / Ws ^ 2) :
    JKs = rho * vs + 2 * ep * vs * Vs / Ws ^ 2 := by
  subst eJKs eVPs
  field_simp
  ring

/-- At the Kirk current density and junction voltage Us, the field at x > 0 is 2·Vs·x/Ws² + (Us − Vs)/Ws, whatever the doping. -/
theorem field_at_kirk_current_independent_of_doping (x Ws ep vs Us Vs rho VPs JKs : ℝ) (hx : 0 < x) (hWs : 0 < Ws) (hep : 0 < ep)
    (hvs : 0 < vs) (hUs : 0 < Us) (hVs : 0 < Vs) (hrho : 0 < rho)
    (eVPs : VPs = rho * Ws ^ 2 / (2 * ep)) (eJKs : JKs = 2 * ep * vs * (Vs + VPs) / Ws ^ 2) :
    Us / Ws + (rho - JKs / vs) * (Ws / 2 - x) / ep = 2 * Vs * x / Ws ^ 2 + (Us - Vs) / Ws := by
  subst eJKs eVPs
  field_simp
  ring

/-- The base-side charges of the region under the emitter and the region without current add up to a voltage term ep·rs·As·Us/Ws plus a donor term rho·rs·As·Ws/2, minus a current term Js·As·Ws/(2·vs). -/
theorem base_side_charge_eq_voltage_donor_and_current_terms (Ws ep vs Us rho Js As rs Qs : ℝ) (hWs : 0 < Ws) (hep : 0 < ep) (hvs : 0 < vs)
    (hUs : 0 < Us) (hrho : 0 < rho) (hJs : 0 < Js) (hAs : 0 < As) (hrs : 0 < rs)
    (eQs : Qs = ep * As * (Us / Ws + (rho - Js / vs) * (Ws / 2 - 0) / ep) + ep * (rs - 1) * As * (Us / Ws + (rho - 0 / vs) * (Ws / 2 - 0) / ep)) :
    Qs = ep * rs * As * Us / Ws + rho * rs * As * Ws / 2 - Js * As * Ws / (2 * vs) := by
  subst eQs
  field_simp
  ring

/-- The base–collector capacitance of the depleted layer, the derivative of the base-side charge with respect to Us at fixed current, is ep·rs·As/Ws, independent of the current. -/
theorem junction_capacitance_independent_of_current (Ws ep vs Us rho Js As rs : ℝ) (hWs : 0 < Ws) (hep : 0 < ep) (hvs : 0 < vs)
    (hUs : 0 < Us) (hrho : 0 < rho) (hJs : 0 < Js) (hAs : 0 < As) (hrs : 0 < rs) :
    deriv (fun Us ↦ ep * As * (Us / Ws + (rho - Js / vs) * (Ws / 2 - 0) / ep) + ep * (rs - 1) * As * (Us / Ws + (rho - 0 / vs) * (Ws / 2 - 0) / ep)) Us = ep * rs * As / Ws := by
  have hder : HasDerivAt (fun Us ↦ ep * As * (Us / Ws + (rho - Js / vs) * (Ws / 2 - 0) / ep) + ep * (rs - 1) * As * (Us / Ws + (rho - 0 / vs) * (Ws / 2 - 0) / ep)) _ Us :=
    ((((hasDerivAt_id' _).div_const Ws).add_const ((rho - Js / vs) * (Ws / 2 - 0) / ep)).const_mul (ep * As)).fun_add ((((hasDerivAt_id' _).div_const Ws).add_const ((rho - 0 / vs) * (Ws / 2 - 0) / ep)).const_mul (ep * (rs - 1) * As))
  rw [hder.deriv]
  ring

/-- The collector transit delay, minus the derivative of the base-side charge with respect to Js at fixed voltage, divided by the emitter area, is Ws/(2·vs). -/
theorem transit_delay_eq_half_crossing_time (Ws ep vs Us rho Js As rs : ℝ) (hWs : 0 < Ws) (hep : 0 < ep) (hvs : 0 < vs)
    (hUs : 0 < Us) (hrho : 0 < rho) (hJs : 0 < Js) (hAs : 0 < As) (hrs : 0 < rs) :
    (-deriv (fun Js ↦ ep * As * (Us / Ws + (rho - Js / vs) * (Ws / 2 - 0) / ep) + ep * (rs - 1) * As * (Us / Ws + (rho - 0 / vs) * (Ws / 2 - 0) / ep)) Js) / As = Ws / (2 * vs) := by
  have hder : HasDerivAt (fun Js ↦ ep * As * (Us / Ws + (rho - Js / vs) * (Ws / 2 - 0) / ep) + ep * (rs - 1) * As * (Us / Ws + (rho - 0 / vs) * (Ws / 2 - 0) / ep)) _ Js :=
    (((((((hasDerivAt_id' _).div_const vs).const_sub rho).mul_const (Ws / 2 - 0)).div_const ep).const_add (Us / Ws)).const_mul (ep * As)).add_const (ep * (rs - 1) * As * (Us / Ws + (rho - 0 / vs) * (Ws / 2 - 0) / ep))
  rw [hder.deriv]
  field_simp
  ring

/-- For the matched doping rho = 2·ep·Vs/Ws², at which the punch-through voltage equals Vs, the Kirk current density is 4·ep·vs·Vs/Ws². -/
theorem kirk_current_of_matched_collector (Ws ep vs Vs : ℝ) (hWs : 0 < Ws) (hep : 0 < ep) (hvs : 0 < vs) (hVs : 0 < Vs) :
    2 * ep * vs * (Vs + 2 * ep * Vs / Ws ^ 2 * Ws ^ 2 / (2 * ep)) / Ws ^ 2 = 4 * ep * vs * Vs / Ws ^ 2 := by
  field_simp
  ring

/-- For the matched doping rho = 2·ep·Vs/Ws², the charging time at the Kirk limit is rs·Ws·dVs/(4·vs·Vs), independent of the permittivity. -/
theorem charging_time_of_matched_collector (Ws ep vs Vs dVs rs : ℝ) (hWs : 0 < Ws) (hep : 0 < ep) (hvs : 0 < vs) (hVs : 0 < Vs)
    (hdVs : 0 < dVs) (hrs : 0 < rs) :
    rs * Ws * dVs / (2 * vs * (Vs + 2 * ep * Vs / Ws ^ 2 * Ws ^ 2 / (2 * ep))) = rs * Ws * dVs / (4 * vs * Vs) := by
  field_simp
  ring

/-- At fixed doping, the logarithmic sensitivity of the charging time at the Kirk limit to the collector thickness, (Ws/taus)·∂taus/∂Ws, is 1 − 2·pp. -/
theorem charging_time_sensitivity_to_thickness_at_fixed_doping (Ws ep vs Vs rho dVs rs VPs pp taus : ℝ) (hWs : 0 < Ws) (hep : 0 < ep) (hvs : 0 < vs)
    (hVs : 0 < Vs) (hrho : 0 < rho) (hdVs : 0 < dVs) (hrs : 0 < rs)
    (eVPs : VPs = rho * Ws ^ 2 / (2 * ep)) (epp : pp = VPs / (Vs + VPs))
    (etaus : taus = rs * Ws * dVs / (2 * vs * (Vs + VPs))) :
    Ws * deriv (fun Ws ↦ rs * Ws * dVs / (2 * vs * (Vs + rho * Ws ^ 2 / (2 * ep)))) Ws / taus = 1 - 2 * pp := by
  subst etaus epp eVPs
  have hder : HasDerivAt (fun Ws ↦ rs * Ws * dVs / (2 * vs * (Vs + rho * Ws ^ 2 / (2 * ep)))) _ Ws :=
    (((hasDerivAt_id' _).const_mul rs).mul_const dVs).fun_div ((((((hasDerivAt_id' _).fun_pow 2).const_mul rho).div_const (2 * ep)).const_add Vs).const_mul (2 * vs)) (by positivity)
  rw [hder.deriv]
  field_simp
  ring

/-- At fixed doping and swing, the logarithmic sensitivity of the charging time at the Kirk limit to the lower voltage level, (Vs/taus)·∂taus/∂Vs, is −(1 − pp). -/
theorem charging_time_sensitivity_to_bias_at_fixed_doping (Ws ep vs Vs rho dVs rs VPs pp taus : ℝ) (hWs : 0 < Ws) (hep : 0 < ep) (hvs : 0 < vs)
    (hVs : 0 < Vs) (hrho : 0 < rho) (hdVs : 0 < dVs) (hrs : 0 < rs)
    (eVPs : VPs = rho * Ws ^ 2 / (2 * ep)) (epp : pp = VPs / (Vs + VPs))
    (etaus : taus = rs * Ws * dVs / (2 * vs * (Vs + VPs))) :
    Vs * deriv (fun Vs ↦ rs * Ws * dVs / (2 * vs * (Vs + rho * Ws ^ 2 / (2 * ep)))) Vs / taus = -(1 - pp) := by
  subst etaus epp eVPs
  have hder : HasDerivAt (fun Vs ↦ rs * Ws * dVs / (2 * vs * (Vs + rho * Ws ^ 2 / (2 * ep)))) _ Vs :=
    (hasDerivAt_const _ (rs * Ws * dVs)).fun_div (((hasDerivAt_id' _).add_const (rho * Ws ^ 2 / (2 * ep))).const_mul (2 * vs)) (by positivity)
  rw [hder.deriv]
  field_simp
  ring

end KirkCurrentAndChargingTimeOf
